import Mathlib

/-!
# Gibbs–Duhem equation and partial pressure over a binary melt

A binary metal melt is in equilibrium with its own ideal monatomic vapour at fixed temperature T. The mole fraction of component 2 is x in the melt and y in the vapour. With the total pressure P, the partial pressures are p₁ = (1 − y)P and p₂ = yP. The symbol ep is PV/(RT), where V is the molar volume of the melt, and dl is the derivative d ln P/dy along the coexistence curve.

For the regular-solution model, ep is neglected and component 2 has the activity coefficient exp(a(1 − x)²), where a is the interaction energy divided by RT. Its partial pressure is then p₂ = r·x·exp(a(1 − x)²), with r the saturation pressure of pure component 2. Lam stands for 1 − 2ax(1 − x).
-/

open Real

namespace GibbsDuhemEquationAndPartialPressure

/-- If d ln P/dy equals (y − x)/((1 − ep)·y·(1 − y)), then the Gibbs–Duhem equation (1 − x)·d ln p₁/dy + x·d ln p₂/dy = ep·d ln P/dy is satisfied. -/
theorem coexistence_slope_satisfies_gibbs_duhem (x y ep dl : ℝ) (hx : 0 < x) (hy : 0 < y) (hep : 0 < ep)
    (hne : (1 - ep) * y * (1 - y) ≠ 0) (hne1 : 1 - y ≠ 0)
    (edl : dl = (y - x) / ((1 - ep) * y * (1 - y))) :
    (1 - x) * (dl - 1 / (1 - y)) + x * (dl + 1 / y) = ep * dl := by
  subst edl
  grind

/-- In the regular-solution model, the logarithmic derivative d ln p₂/d ln x of the partial pressure of component 2 is 1 − 2ax(1 − x). -/
theorem regular_solution_dlog_partial_pressure_dlog_x (x a r Lam : ℝ) (hx : 0 < x) (ha : 0 < a) (hr : 0 < r)
    (eLam : Lam = 1 - 2 * a * x * (1 - x)) :
    x * deriv (fun x ↦ log (r * x * exp (a * (1 - x) ^ 2))) x = Lam := by
  subst eLam
  have hder : HasDerivAt (fun x ↦ log (r * x * exp (a * (1 - x) ^ 2))) _ x :=
    (((hasDerivAt_id' _).const_mul r).fun_mul ((((hasDerivAt_id' _).const_sub 1).fun_pow 2).const_mul a).exp).log (by positivity)
  rw [hder.deriv]
  field_simp
  ring

end GibbsDuhemEquationAndPartialPressure
